import Mathlib

/-!
# Mark positions for a cubic overlay fit across the scanner slit

An overlay component that varies as a cubic across a scanner's exposure slit is fitted by ordinary least squares to readings with uncorrelated errors of equal variance. The position u is the coordinate across the slit, measured from its centre and divided by its half-width, so −1 ≤ u ≤ 1. The averages of u² and u⁴ over all readings are c1 and c2. The information matrix per reading is the average of f fᵀ with f = (1, u, u², u³)ᵀ. The number q is defined by c2 − c1² = q c1 (1 − c1).

For four columns of marks at u = 1, −1, b and −b, with b = 1/√5, the Lagrange polynomials are l1, l2, l3 and l4, in this order. Each is the cubic in u that equals 1 at its own column and 0 at the other three. With equally many readings per column, l1² + l2² + l3² + l4² is the variance of the fitted curve divided by that of a column mean.
-/

open Real

namespace MarkPositionsForACubicOverlay

/-- If the average of u⁶ equals its upper bound c2 − (c1 − c2)²/(1 − c1), the determinant of the information matrix's block for the odd powers u and u³ is (c1 − c2)(c2 − c1²)/(1 − c1). -/
theorem odd_block_determinant_at_sixth_moment_bound (c1 c2 : ℝ) (hc1 : 0 < c1) (hc2 : 0 < c2) (hne : 1 - c1 ≠ 0) :
    c1 * (c2 - (c1 - c2) ^ 2 / (1 - c1)) - c2 ^ 2 = (c1 - c2) * (c2 - c1 ^ 2) / (1 - c1) := by
  field_simp
  ring

/-- Written in terms of c1 and q, the upper bound (c2 − c1²)²(c1 − c2)/(1 − c1) on the determinant of the information matrix is the product of c1³(1 − c1)² and q²(1 − q). -/
theorem information_determinant_bound_separates (q c1 : ℝ) (hq : 0 < q) (hc1 : 0 < c1) (hne : 1 - c1 ≠ 0) :
    (q * c1 * (1 - c1)) ^ 2 * (1 - q) * c1 * (1 - c1) / (1 - c1) = c1 ^ 3 * (1 - c1) ^ 2 * q ^ 2 * (1 - q) := by
  field_simp

/-- For columns at u = ±1 and u = ±1/√5, the squares of the four Lagrange polynomials add up to 1 − (75/16)(1 − u²)(u² − 1/5)². -/
theorem sum_of_squared_lagrange_polynomials (u l1 l2 b l3 l4 : ℝ) (hne : (b ^ 2 - 1) * 2 * b ≠ 0)
    (el1 : l1 = (1 + u) * (u ^ 2 - 1 / 5) / (8 / 5))
    (el2 : l2 = (1 - u) * (u ^ 2 - 1 / 5) / (8 / 5)) (eb : b = 1 / √5)
    (el3 : l3 = (u ^ 2 - 1) * (u + b) / ((b ^ 2 - 1) * 2 * b))
    (el4 : l4 = (u ^ 2 - 1) * (b - u) / ((b ^ 2 - 1) * 2 * b)) :
    l1 ^ 2 + l2 ^ 2 + l3 ^ 2 + l4 ^ 2 = 1 - 75 / 16 * (1 - u ^ 2) * (u ^ 2 - 1 / 5) ^ 2 := by
  subst el4 el3 eb el2 el1
  grind

end MarkPositionsForACubicOverlay
